import Mathlib

/-!
# Laser ablation depth: absorbed energy density and sensitivity of the threshold to the fit parameters

A laser pulse of uniform fluence Ph strikes a flat solid at normal incidence. The fraction tr = 1 − R enters, R being the reflectance, and decays with depth z by the Beer–Lambert law with constant absorption coefficient ka. The energy stays where it is absorbed, and material leaves wherever its density exceeds a critical value u_c.

Above the threshold fluence F_th, the ablation depth is then pa + pb·ln(Ph/F_g), where F_g is the geometric mean of the fluences in a series. The intercept pa is the depth at F_g, and the slope pb is the absorption length 1/ka. Hence F_th/F_g = exp(−pa/pb). The combination w = u_c/(1 − R) = F_th/pb satisfies w/F_g = exp(−pa/pb)/pb. Derivatives with respect to pa and pb, at fixed F_g, give the first-order response to errors in the fitted line. All variables are taken positive.
-/

open Real

namespace LaserAblationDepthAbsorbedEnergyDensity

/-- The loss per unit depth of the fluence tr·Ph·exp(−ka·z), which is the absorbed energy density, equals ka times the fluence at that depth. -/
theorem absorbed_energy_density_eq_fluence_loss_per_depth (z ka Ph tr : ℝ) (hz : 0 < z) (hka : 0 < ka) (hPh : 0 < Ph) (htr : 0 < tr) :
    -deriv (fun z ↦ tr * Ph * exp ((-ka) * z)) z = ka * tr * Ph * exp ((-ka) * z) := by
  have hder : HasDerivAt (fun z ↦ tr * Ph * exp ((-ka) * z)) _ z :=
    ((hasDerivAt_id' _).const_mul (-ka)).exp.const_mul (tr * Ph)
  rw [hder.deriv]
  ring

/-- At fixed absorption length pb, the derivative of ln(F_th/F_g) with respect to the intercept pa is −1/pb. -/
theorem deriv_log_threshold_wrt_intercept (pa pb : ℝ) (hpa : 0 < pa) (hpb : 0 < pb) :
    deriv (fun pa ↦ log (exp ((-pa) / pb))) pa = (-1) / pb := by
  have hder : HasDerivAt (fun pa ↦ log (exp ((-pa) / pb))) _ pa :=
    ((hasDerivAt_id' _).fun_neg.div_const pb).exp.log (by positivity)
  rw [hder.deriv]
  field_simp

/-- At fixed intercept pa, the derivative of ln(F_th/F_g) with respect to the absorption length pb is pa/pb². -/
theorem deriv_log_threshold_wrt_absorption_length (pa pb : ℝ) (hpa : 0 < pa) (hpb : 0 < pb) :
    deriv (fun pb ↦ log (exp ((-pa) / pb))) pb = pa / pb / pb := by
  have hder : HasDerivAt (fun pb ↦ log (exp ((-pa) / pb))) _ pb :=
    ((hasDerivAt_const _ (-pa)).fun_div (hasDerivAt_id' _) (by positivity)).exp.log (by positivity)
  rw [hder.deriv]
  field_simp
  ring

/-- At fixed intercept pa, the derivative of ln(w/F_g) with respect to the absorption length pb is (pa/pb − 1)/pb, where w is the threshold fluence divided by the absorption length. -/
theorem deriv_log_threshold_over_length_wrt_absorption_length (pa pb : ℝ) (hpa : 0 < pa) (hpb : 0 < pb) :
    deriv (fun pb ↦ log (exp ((-pa) / pb) / pb)) pb = (pa / pb - 1) / pb := by
  have hder : HasDerivAt (fun pb ↦ log (exp ((-pa) / pb) / pb)) _ pb :=
    (((hasDerivAt_const _ (-pa)).fun_div (hasDerivAt_id' _) (by positivity)).exp.fun_div (hasDerivAt_id' _) (by positivity)).log (by positivity)
  rw [hder.deriv]
  field_simp
  ring

end LaserAblationDepthAbsorbedEnergyDensity
